import Mathlib

/-!
# Electron barrier in a heterojunction collector at high current

In an npn double-heterojunction transistor, electrons cross a uniformly doped collector of thickness sW at constant velocity, and hole charge is neglected. The net charge density is the constant −sr, sr being the electron charge density's magnitude minus that of the donors. The collector has permittivity se, and the potential rises by sV across it from base to subcollector. fE0 is the field at the base interface, counted positive towards the subcollector; a positive field pushes electrons back to the base. The voltage sr·sW²/(2·se) is called fK, or sK where it is an independent variable. For fK > sV the field is reversed near the base and vanishes at the distance se·fE0/sr from the interface. There the barrier potential, measured from the collector side of the interface, is se·fE0²/(2·sr).
-/

open Real

namespace ElectronBarrierInAHeterojunctionCollector

/-- The field at the base interface is zero when the net negative charge density in the collector has the magnitude 2·se·sV/sW². -/
theorem interface_field_zero_at_reversal_threshold (sW se sV : ℝ) (hsW : 0 < sW) (hse : 0 < se) (hsV : 0 < sV) :
    2 * se * sV / sW ^ 2 * sW / (2 * se) - sV / sW = 0 := by
  field_simp
  ring

/-- The barrier potential se·fE0²/(2·sr) equals (fK − sV)²/(4·fK). -/
theorem barrier_potential_in_terms_of_voltages (sW sr se sV fE0 fK : ℝ) (hsW : 0 < sW) (hsr : 0 < sr) (hse : 0 < se) (hsV : 0 < sV)
    (efE0 : fE0 = sr * sW / (2 * se) - sV / sW) (efK : fK = sr * sW ^ 2 / (2 * se)) :
    se * fE0 ^ 2 / (2 * sr) = (fK - sV) ^ 2 / (4 * fK) := by
  subst efK efE0
  field_simp
  ring

/-- The distance of the barrier top from the base interface, divided by the collector thickness, equals (fK − sV)/(2·fK). -/
theorem barrier_position_as_fraction_of_collector (sW sr se sV fE0 fK : ℝ) (hsW : 0 < sW) (hsr : 0 < sr) (hse : 0 < se) (hsV : 0 < sV)
    (efE0 : fE0 = sr * sW / (2 * se) - sV / sW) (efK : fK = sr * sW ^ 2 / (2 * se)) :
    se * fE0 / (sr * sW) = (fK - sV) / (2 * fK) := by
  subst efK efE0
  field_simp

/-- The derivative of the barrier potential (sK − sV)²/(4·sK) with respect to sV, at fixed sK, is −(sK − sV)/(2·sK). -/
theorem deriv_barrier_potential_wrt_collector_voltage (sV sK : ℝ) (hsV : 0 < sV) (hsK : 0 < sK) :
    deriv (fun sV ↦ (sK - sV) ^ 2 / (4 * sK)) sV = (-(sK - sV)) / (2 * sK) := by
  have hder : HasDerivAt (fun sV ↦ (sK - sV) ^ 2 / (4 * sK)) _ sV :=
    (((hasDerivAt_id' _).const_sub sK).fun_pow 2).div_const (4 * sK)
  rw [hder.deriv]
  ring

/-- The derivative of the barrier potential (sK − sV)²/(4·sK) with respect to sK, at fixed sV, is (1 − sV²/sK²)/4. -/
theorem deriv_barrier_potential_wrt_space_charge_voltage (sV sK : ℝ) (hsV : 0 < sV) (hsK : 0 < sK) :
    deriv (fun sK ↦ (sK - sV) ^ 2 / (4 * sK)) sK = (1 - sV ^ 2 / sK ^ 2) / 4 := by
  have hder : HasDerivAt (fun sK ↦ (sK - sV) ^ 2 / (4 * sK)) _ sK :=
    (((hasDerivAt_id' _).sub_const sV).fun_pow 2).fun_div ((hasDerivAt_id' _).const_mul 4) (by positivity)
  rw [hder.deriv]
  field_simp
  ring

end ElectronBarrierInAHeterojunctionCollector
